import Mathlib

/-!
# Absorptance and thermal emissivity of a thin conducting pellicle

A pellicle, a membrane in front of an extreme-ultraviolet mask, cools by thermal radiation. It is modelled as a flat, homogeneous, isothermal sheet in vacuum, much thinner than wavelength and skin depth, with real, frequency-independent sheet resistance Rs. With Z₀ the free-space impedance, y = Z₀/Rs and a = y/2. At normal incidence, rsh = −y/(2+y) and tsh = 2/(2+y) are the reflected and transmitted electric field amplitudes relative to the incident one. An = 4y/(2+y)² is the normal absorptance, by Kirchhoff's law the normal emissivity of one face. rr and ri are the real and imaginary parts of an arbitrary reflection amplitude r. At angle θ from the normal, xi = cos θ, and Aspol and Appol are the s- and p-polarised absorptances. The amplitude and absorptance formulas enter as hypotheses. x is a value of y or a, as indicated.
-/

open Real

namespace AbsorptanceAndThermalEmissivityOfA

/-- For y > 0, the fraction of the incident power that is neither reflected nor transmitted, 1 − rsh² − tsh², equals An = 4y/(2+y)². -/
theorem one_sub_reflectance_sub_transmittance_eq_absorptance (y An rsh tsh : ℝ) (hy : 0 < y) (eAn : An = 4 * y / (2 + y) ^ 2)
    (ersh : rsh = (-y) / (2 + y)) (etsh : tsh = 2 / (2 + y)) :
    1 - rsh ^ 2 - tsh ^ 2 = An := by
  subst etsh ersh eAn
  field_simp
  ring

/-- For y > 0, the fraction of the incident power dissipated as Joule heat, y·tsh², equals An. -/
theorem joule_heat_fraction_eq_absorptance (y An tsh : ℝ) (hy : 0 < y) (eAn : An = 4 * y / (2 + y) ^ 2) (etsh : tsh = 2 / (2 + y)) :
    y * tsh ^ 2 = An := by
  subst etsh eAn
  field_simp
  ring

/-- For y > 0, the derivative of the normal emissivity 4y/(2+y)² with respect to the dimensionless sheet conductance y is 4(2−y)/(2+y)³. -/
theorem deriv_normal_emissivity (y : ℝ) (hy : 0 < y) :
    deriv (fun y ↦ 4 * y / (2 + y) ^ 2) y = 4 * (2 - y) / (2 + y) ^ 3 := by
  have hder : HasDerivAt (fun y ↦ 4 * y / (2 + y) ^ 2) _ y :=
    ((hasDerivAt_id' _).const_mul 4).fun_div (((hasDerivAt_id' _).const_add 2).fun_pow 2) (by positivity)
  rw [hder.deriv]
  field_simp
  ring

/-- The reflection amplitude rsh is −1/2 times y·tsh, which is the sheet current per unit width in units of the incident electric field divided by Z₀. -/
theorem reflection_amplitude_eq_neg_half_sheet_current (y rsh tsh : ℝ) (hy : 0 < y) (ersh : rsh = (-y) / (2 + y)) (etsh : tsh = 2 / (2 + y)) :
    rsh = (-y) * tsh / 2 := by
  subst etsh ersh
  ring

/-- The dimensionless sheet current y·tsh is the reciprocal of 1/y + 1/2, the sum of the sheet resistance and the radiation resistance Z₀/2 in units of Z₀. -/
theorem sheet_current_eq_inverse_series_resistance (y tsh : ℝ) (hy : 0 < y) (etsh : tsh = 2 / (2 + y)) :
    y * tsh = 1 / (1 / y + 1 / 2) := by
  subst etsh
  field_simp

/-- For any complex reflection amplitude r = rr + i·ri with transmission amplitude 1 + r, the absorptance 1 − |r|² − |1+r|² equals 1/2 − 2|r + 1/2|². -/
theorem absorptance_completed_square_for_complex_reflection (rr ri : ℝ) :
    1 - (rr ^ 2 + ri ^ 2) - ((1 + rr) ^ 2 + ri ^ 2) = 1 / 2 - 2 * ((rr + 1 / 2) ^ 2 + ri ^ 2) := by
  ring

/-- For y > 0, the normal emissivity An equals half of 1 − ((y−2)/(y+2))². -/
theorem normal_emissivity_eq_half_one_sub_square (y An : ℝ) (hy : 0 < y) (eAn : An = 4 * y / (2 + y) ^ 2) :
    An = (1 - ((y - 2) / (y + 2)) ^ 2) / 2 := by
  subst eAn
  field_simp
  ring

/-- For x > 0, the normal emissivity has the same value at the dimensionless sheet conductances y = 4/x and y = x. -/
theorem normal_emissivity_invariant_under_four_div_conductance (x : ℝ) (hx : 0 < x) :
    4 * (4 / x) / (2 + 4 / x) ^ 2 = 4 * x / (2 + x) ^ 2 := by
  field_simp
  ring

/-- For positive a and xi, replacing y by 2a/xi in the normal absorptance 4y/(2+y)² gives the s-polarised absorptance Aspol = 2a·xi/(xi+a)². -/
theorem s_absorptance_from_conductance_div_cosine (a xi Aspol : ℝ) (ha : 0 < a) (hxi : 0 < xi) (eAspol : Aspol = 2 * a * xi / (xi + a) ^ 2) :
    4 * (2 * a / xi) / (2 + 2 * a / xi) ^ 2 = Aspol := by
  subst eAspol
  field_simp
  ring

/-- For positive a and xi, replacing y by 2a·xi in the normal absorptance 4y/(2+y)² gives the p-polarised absorptance Appol = 2a·xi/(1+a·xi)². -/
theorem p_absorptance_from_conductance_mul_cosine (a xi Appol : ℝ) (ha : 0 < a) (hxi : 0 < xi)
    (eAppol : Appol = 2 * a * xi / (1 + a * xi) ^ 2) :
    4 * (2 * a * xi) / (2 + 2 * a * xi) ^ 2 = Appol := by
  subst eAppol
  field_simp
  ring

/-- For positive x and xi, the s-polarised absorptance at a = 1/x equals the p-polarised absorptance at a = x for the same angle of incidence. -/
theorem s_absorptance_at_reciprocal_eq_p_absorptance (x xi : ℝ) (hx : 0 < x) (hxi : 0 < xi) :
    2 * (1 / x) * xi / (xi + 1 / x) ^ 2 = 2 * x * xi / (1 + x * xi) ^ 2 := by
  field_simp
  ring

/-- For positive a and xi, the expression xi²/(xi+a)², which is the s-polarised integrand Aspol·xi of the hemispherical emissivity divided by 2a, decomposes as 1 − 2a/(xi+a) + a²/(xi+a)². -/
theorem s_hemispherical_integrand_partial_fractions (a xi : ℝ) (ha : 0 < a) (hxi : 0 < xi) :
    xi ^ 2 / (xi + a) ^ 2 = 1 - 2 * a / (xi + a) + a ^ 2 / (xi + a) ^ 2 := by
  field_simp
  ring

end AbsorptanceAndThermalEmissivityOfA
